import Mathlib

/-!
# Potential of an insulating trench floor under pulsed bias

In a deep silicon etch that has reached a buried oxide, the trench floor is an insulator above a conducting wafer at zero potential. Each bias pulse charges the floor with the same constant net current density, and in each pause the charge decays exponentially. The floor potential is proportional to the charge.

In the pause, s is the time since its start, w the time constant of the decay and U the floor potential at s = 0.

After many equal periods, the potential at the end of each pulse settles at a fixed peak. The duty cycle is held constant while the pulse length varies, so the pause varies in proportion. Here x is the duration of the pause divided by the time constant of the decay, and x/(1 − exp(−x)) is the settled peak divided by its limit for very short pulses.
-/

open Real

namespace PotentialOfAnInsulatingTrenchFloor

/-- The floor potential U exp(−s/w) in a pause changes with time at a rate equal to minus its present value divided by the time constant w. -/
theorem deriv_floor_potential_in_pause (s w U : ℝ) (hs : 0 < s) (hw : 0 < w) (hU : 0 < U) :
    deriv (fun s ↦ U * exp ((-s) / w)) s = (-U) * exp ((-s) / w) / w := by
  have hder : HasDerivAt (fun s ↦ U * exp ((-s) / w)) _ s :=
    ((hasDerivAt_id' _).fun_neg.div_const w).exp.const_mul U
  rw [hder.deriv]
  ring

/-- The derivative of the scaled settled peak x/(1 − exp(−x)) with respect to the scaled pause x is exp(−x) (exp(x) − 1 − x)/(1 − exp(−x))². -/
theorem deriv_scaled_settled_peak (x : ℝ) (hx : 0 < x) (hne : 1 - exp (-x) ≠ 0) (hne1 : (1 - exp (-x)) ^ 2 ≠ 0) :
    deriv (fun x ↦ x / (1 - exp (-x))) x = exp (-x) * (exp x - 1 - x) / (1 - exp (-x)) ^ 2 := by
  have hder : HasDerivAt (fun x ↦ x / (1 - exp (-x))) _ x :=
    (hasDerivAt_id' _).fun_div ((hasDerivAt_id' _).fun_neg.exp.const_sub 1) hne
  rw [hder.deriv]
  simp only [Real.exp_add, Real.exp_sub, Real.exp_neg]
  field_simp

end PotentialOfAnInsulatingTrenchFloor
